import Mathlib

/-!
# Tunnel current through an insulator with a charge sheet

An insulator of thickness d lies between a cathode and an anode at fixed voltage. A uniform charge sheet inside it, at distance s from the cathode, changes the barrier for tunnelling electrons. The mean field f is the voltage divided by d, and g is the sheet charge per unit area divided by the permittivity. The slopes of the electrostatic potential, taken from cathode to anode, are f1 between cathode and sheet and f2 between sheet and anode. P is the barrier height at the cathode.

The current density is J = C exp(−S) with constant C. For a sheet beyond the turning point, where the barrier falls to the electron energy, the semiclassical exponent is S = K (√P)³/f1. Here K = 4√(2m)/(3qħ), with effective mass m and elementary charge q.
-/

open Real

namespace TunnelCurrentThroughAnInsulatorWith

/-- With f1 = f + g(1 − s/d) and f2 = f − gs/d, the potential differences across the two parts of the insulator add up to the fixed voltage f d. -/
theorem potential_slopes_preserve_fixed_voltage (f g s d f1 f2 : ℝ) (hf : 0 < f) (hg : 0 < g) (hs : 0 < s) (hd : 0 < d)
    (ef1 : f1 = f + g * (1 - s / d)) (ef2 : f2 = f - g * s / d) :
    f1 * s + f2 * (d - s) = f * d := by
  subst ef2 ef1
  field_simp
  ring

/-- With the same two slopes, the potential slope drops by g from the cathode side of the sheet to the anode side, as Gauss's law requires. -/
theorem potential_slope_drop_at_sheet_eq_charge_over_permittivity (f g s d f1 f2 : ℝ) (hf : 0 < f) (hg : 0 < g) (hs : 0 < s) (hd : 0 < d)
    (ef1 : f1 = f + g * (1 - s / d)) (ef2 : f2 = f - g * s / d) :
    f1 - f2 = g := by
  subst ef2 ef1
  ring

/-- For a sheet beyond the turning point, the derivative of ln J with respect to g at zero charge, divided by K, is (√P)³/f² · (1 − s/d). -/
theorem log_current_response_for_sheet_beyond_turning_point (f s d P : ℝ) (hf : 0 < f) (hs : 0 < s) (hd : 0 < d) (hP : 0 < P)
    (hne : f + 0 * (1 - s / d) ≠ 0) :
    -deriv (fun g ↦ (√P) ^ 3 / (f + g * (1 - s / d))) 0 = (√P) ^ 3 / f ^ 2 * (1 - s / d) := by
  have hder : HasDerivAt (fun g ↦ (√P) ^ 3 / (f + g * (1 - s / d))) _ 0 :=
    (hasDerivAt_const _ ((√P) ^ 3)).fun_div (((hasDerivAt_id' _).mul_const (1 - s / d)).const_add f) (by positivity)
  rw [hder.deriv]
  ring

end TunnelCurrentThroughAnInsulatorWith
